import Mathlib

/-!
# Shape of a Coating Nodule Grown from a Spherical Seed

A spherical seed of radius r touches a flat wafer at one point, and both are coated. Every surface advances along its own normal. The coating of the seed meets the flat film in a circle, the groove, which traces out the boundary of the nodule as the film grows. z is the height of a boundary point above the wafer, and ρ is its distance from the vertical axis through the contact point.

For equal growth speeds, the groove path is ρ = 2√(r z), and its derivative with respect to z is the slope u = dρ/dz. The normal of the seed coating at the groove lies on a line through the seed centre and makes an angle θ with the vertical, where u = tan(θ/2).

k is the growth speed of the seed coating divided by that of the flat film. The boundary is taken to lie at distance r + k z from the seed centre.
-/

open Real

namespace ShapeOfACoatingNoduleGrown

/-- The path ρ = 2√(r z) satisfies the differential equation of the groove for equal growth speeds, ρ (1 − u²) = 2u (z − r) with u = dρ/dz. -/
theorem groove_path_satisfies_differential_equation (r z : ℝ) (hr : 0 < r) (hz : 0 < z) :
    2 * √(r * z) * (1 - (deriv (fun z ↦ 2 * √(r * z)) z) ^ 2) = 2 * deriv (fun z ↦ 2 * √(r * z)) z * (z - r) := by
  have hder : HasDerivAt (fun z ↦ 2 * √(r * z)) _ z :=
    (((hasDerivAt_id' _).const_mul r).sqrt (by positivity)).const_mul 2
  rw [hder.deriv]
  field_simp
  rw [Real.sq_sqrt (by positivity)]
  ring

/-- For a boundary point at height z and distance r + k z from the seed centre, the squared distance from the axis, (r + k z)² − (z − r)², equals 2(1 + k) r z + (k² − 1) z². -/
theorem nodule_boundary_radius_sq_for_speed_ratio (r z k : ℝ) (hr : 0 < r) (hz : 0 < z) (hk : 0 < k) :
    (r + k * z) ^ 2 - (z - r) ^ 2 = 2 * (1 + k) * r * z + (k ^ 2 - 1) * z ^ 2 := by
  ring

end ShapeOfACoatingNoduleGrown
